import Mathlib

/-!
# Polysilicon gate depletion: capacitance and electron occupation

An n⁺ polysilicon gate on an oxide is biased positively, so that electrons leave the gate layer next to the oxide. The channel potential is held constant, and the oxide carries no fixed charge.

For the capacitance, the layer is taken as completely free of electrons, with a neutral gate behind it. Cx is the oxide capacitance per unit area, and U is the sum of the voltage drops across the oxide and the gate layer. a = q·ε_s·N_p is the product of elementary charge, absolute permittivity of the silicon and donor density. The positive gate charge per unit area is then (a/Cx)·(√(1 + 2·Cx²·U/a) − 1).

For the electrons in the gate, x is the energy of a single state and Q the Fermi level, both measured from the conduction band edge in units of k_BT. The grand partition function of the state is 1 + exp(Q − x).
-/

open Real

namespace PolysiliconGateDepletionCapacitanceAndElectron

/-- The derivative of the gate charge with respect to the voltage U, divided by the oxide capacitance, is 1/√(1 + 2·Cx²·U/a). This is the ratio of the gate capacitance to the oxide capacitance. -/
theorem gate_capacitance_ratio_of_depleted_layer (Cx a U : ℝ) (hCx : 0 < Cx) (ha : 0 < a) (hU : 0 < U) :
    deriv (fun U ↦ a / Cx * (√(1 + 2 * Cx ^ 2 * U / a) - 1)) U / Cx = 1 / √(1 + 2 * Cx ^ 2 * U / a) := by
  have hder : HasDerivAt (fun U ↦ a / Cx * (√(1 + 2 * Cx ^ 2 * U / a) - 1)) _ U :=
    ((((((hasDerivAt_id' _).const_mul (2 * Cx ^ 2)).div_const a).const_add 1).sqrt (by positivity)).sub_const 1).const_mul (a / Cx)
  rw [hder.deriv]
  field_simp

/-- The derivative of the logarithm of the single-state grand partition function with respect to the reduced Fermi level Q is the Fermi–Dirac occupation 1/(1 + exp(x − Q)). -/
theorem deriv_log_partition_function_eq_fermi_occupation (x Q : ℝ) (hx : 0 < x) (hQ : 0 < Q) :
    deriv (fun Q ↦ log (1 + exp (Q - x))) Q = 1 / (1 + exp (x - Q)) := by
  have hder : HasDerivAt (fun Q ↦ log (1 + exp (Q - x))) _ Q :=
    (((hasDerivAt_id' _).sub_const x).exp.const_add 1).log (by positivity)
  rw [hder.deriv]
  simp only [Real.exp_add, Real.exp_sub, Real.exp_neg]
  field_simp
  ring

end PolysiliconGateDepletionCapacitanceAndElectron
